import Mathlib

/-!
# Bending of a substrate by a stressed film: identities around Stoney's equation

A stressed film is bonded to a circular substrate; both are linearly elastic and cubic, with a cube axis along z. Released from flat, the unloaded plate has in-plane strain e0 − kap·z away from the rim. Here z is height above the substrate's mid-plane, towards the film; x, y are in-plane coordinates, rr is distance from the axis, e0 the mid-plane strain and kap the curvature. The mid-plane rises by w = kap·rr²/2.

The substrate has thickness hs and biaxial modulus Ms. The film has thickness hf = eta·hs, biaxial modulus Mf = mr·Ms and centre height zf = (hs+hf)/2. The elastic energy per area has the quadratic part A·e0² − 2B·e0·kap + D·kap², where A = Ms·hs+Mf·hf, B = Mf·hf·zf and D = Ms·hs³/12+Mf·hf·(zf²+hf²/12). The theorems write these out in full. PP denotes 1+4·mr·eta+6·mr·eta²+4·mr·eta³+mr²·eta⁴.
-/

open Real

namespace BendingOfASubstrateByA

/-- The z derivative of the in-plane displacement x·(e0 − kap·z) is minus the x derivative of the rise kap·(x² + y²)/2, so the two contributions to the xz shear strain cancel. -/
theorem bending_displacement_cancels_shear (z x y e0 kap : ℝ) :
    deriv (fun z ↦ x * (e0 - kap * z)) z = -deriv (fun x ↦ kap * (x ^ 2 + y ^ 2) / 2) x := by
  have hder1 : HasDerivAt (fun z ↦ x * (e0 - kap * z)) _ z :=
    (((hasDerivAt_id' _).const_mul kap).const_sub e0).const_mul x
  have hder2 : HasDerivAt (fun x ↦ kap * (x ^ 2 + y ^ 2) / 2) _ x :=
    ((((hasDerivAt_id' _).fun_pow 2).add_const (y ^ 2)).const_mul kap).div_const 2
  rw [hder1.deriv, hder2.deriv]
  ring

/-- The combination A·zf − B, which appears in the numerator of the equilibrium curvature, equals Ms·hs²·(1 + eta)/2. It does not depend on the film's modulus. -/
theorem curvature_numerator_closed_form (hs Ms eta mr : ℝ) (hhs : 0 < hs) (hMs : 0 < Ms) (heta : 0 < eta) (hmr : 0 < mr) :
    (Ms * hs + mr * Ms * (eta * hs)) * ((hs + eta * hs) / 2) - mr * Ms * (eta * hs) * ((hs + eta * hs) / 2) = Ms * hs ^ 2 * (1 + eta) / 2 := by
  ring

/-- The combination B·zf − D, which appears in the numerator of the equilibrium mid-plane strain, equals −Ms·hs³·(1 + mr·eta³)/12. -/
theorem midplane_strain_numerator_closed_form (hs Ms eta mr : ℝ) (hhs : 0 < hs) (hMs : 0 < Ms) (heta : 0 < eta) (hmr : 0 < mr) :
    mr * Ms * (eta * hs) * ((hs + eta * hs) / 2) * ((hs + eta * hs) / 2) - (Ms * hs ^ 3 / 12 + mr * Ms * (eta * hs) * (((hs + eta * hs) / 2) ^ 2 + (eta * hs) ^ 2 / 12)) = (-Ms) * hs ^ 3 * (1 + mr * eta ^ 3) / 12 := by
  ring

/-- The determinant A·D − B² of the quadratic part of the elastic energy equals Ms²·hs⁴·PP/12. -/
theorem stiffness_determinant_closed_form (hs Ms eta mr PP : ℝ) (hhs : 0 < hs) (hMs : 0 < Ms) (heta : 0 < eta) (hmr : 0 < mr)
    (ePP : PP = 1 + 4 * mr * eta + 6 * mr * eta ^ 2 + 4 * mr * eta ^ 3 + mr ^ 2 * eta ^ 4) :
    (Ms * hs + mr * Ms * (eta * hs)) * (Ms * hs ^ 3 / 12 + mr * Ms * (eta * hs) * (((hs + eta * hs) / 2) ^ 2 + (eta * hs) ^ 2 / 12)) - (mr * Ms * (eta * hs) * ((hs + eta * hs) / 2)) ^ 2 = Ms ^ 2 * hs ^ 4 * PP / 12 := by
  subst ePP
  ring

/-- For the profile w = kap·rr²/2, the stretch (dw/drr)²/2 that the linear strain omits equals the curvature times the rise, kap·w. -/
theorem tilt_stretch_eq_curvature_mul_rise (rr kap : ℝ) (hrr : 0 < rr) :
    (deriv (fun rr ↦ kap * rr ^ 2 / 2) rr) ^ 2 / 2 = kap * (kap * rr ^ 2 / 2) := by
  have hder : HasDerivAt (fun rr ↦ kap * rr ^ 2 / 2) _ rr :=
    (((hasDerivAt_id' _).fun_pow 2).const_mul kap).div_const 2
  rw [hder.deriv]
  ring

/-- For nonzero curvature, the stretch (dw/drr)²/2 divided by kap·hs/2, the bending strain at the substrate's back face, equals 2w/hs: twice the rise at radius rr over the substrate thickness. -/
theorem tilt_stretch_to_bending_strain_ratio (hs rr kap : ℝ) (hhs : 0 < hs) (hrr : 0 < rr) (hne : kap * hs / 2 ≠ 0) :
    (deriv (fun rr ↦ kap * rr ^ 2 / 2) rr) ^ 2 / 2 / (kap * hs / 2) = 2 * (kap * rr ^ 2 / 2) / hs := by
  have hder : HasDerivAt (fun rr ↦ kap * rr ^ 2 / 2) _ rr :=
    (((hasDerivAt_id' _).fun_pow 2).const_mul kap).div_const 2
  rw [hder.deriv]
  field_simp
  ring

end BendingOfASubstrateByA
